import Mathlib

/-!
# Boron depth profile from the decaying bias of a plasma-doping pulse

A wafer in a BF₃ plasma is implanted with boron by identical bias pulses. After its plateau, each pulse's bias decays exponentially with time constant T, and t is the time since the decay began. The ion flux stays constant, and each ion brings one boron atom, whose energy is proportional to the bias. The boron's projected range is proportional to its energy to the power a, and equals Rm at full bias. Straggle, sputtering, diffusion and boron loss are neglected. G is the ion flux (ions per area and time) multiplied by the number of pulses, and z is the depth below the surface, within the layer doped during the decay.
-/

open Real

namespace BoronDepthProfileFromTheDecaying

/-- The stopping depth Rm·exp(−a·t/T) decreases with time at a rate equal to a/T times the depth itself. -/
theorem stopping_depth_decrease_rate (t T a Rm : ℝ) (ht : 0 < t) (hT : 0 < T) (ha : 0 < a) (hRm : 0 < Rm) :
    -deriv (fun t ↦ Rm * exp ((-a) * t / T)) t = a * (Rm * exp ((-a) * t / T)) / T := by
  have hder : HasDerivAt (fun t ↦ Rm * exp ((-a) * t / T)) _ t :=
    (((hasDerivAt_id' _).const_mul (-a)).div_const T).exp.const_mul Rm
  rw [hder.deriv]
  ring

/-- If the boron dose implanted deeper than z during the bias decay is G·T·ln(Rm/z)/a, then its negative derivative with respect to z, the boron concentration at that depth, is G·T/(a·z). -/
theorem boron_concentration_from_dose_beyond_depth (T a Rm G z : ℝ) (hT : 0 < T) (ha : 0 < a) (hRm : 0 < Rm) (hG : 0 < G) (hz : 0 < z) :
    -deriv (fun z ↦ G * T * log (Rm / z) / a) z = G * T / (a * z) := by
  have hder : HasDerivAt (fun z ↦ G * T * log (Rm / z) / a) _ z :=
    ((((hasDerivAt_const _ Rm).fun_div (hasDerivAt_id' _) (by positivity)).log (by positivity)).const_mul (G * T)).div_const a
  rw [hder.deriv]
  field_simp
  ring

end BoronDepthProfileFromTheDecaying
